import Mathlib

/-!
# Anharmonic oscillator: cubic level shift and free energy

An oscillator has the Hamiltonian H = ħω[(p² + q²)/2 + λaq³ + λ²bq⁴], with [q, p] = i and a small parameter λ. The coefficients a (cubic) and b (quartic) are dimensionless and taken as positive. In the first theorem, m is the occupation number of a harmonic level. In the second, n = 1/(exp(ħω/kT) − 1) is the mean thermal occupation number at the unshifted frequency ω, and Phis is the coefficient of λ² in the free energy, divided by ħω. Its formula in n, a and b is a premise.

The expression 3(b − 5a²/2)(2n + 1) is Δ/(λ²ω) to leading order. Here Δ is the mean shift of the absorption lines m → m + 1, weighted by their intensities, which are proportional to (m + 1)(p_m − p_{m+1}), where p_m is the harmonic thermal probability of level m.
-/

open Real

namespace AnharmonicOscillatorCubicLevelShiftAnd

/-- The four second-order contributions of q³ to the shift of level m, from the levels m + 3, m + 1, m − 1 and m − 3, add up to −(30m² + 30m + 11)/8 in units of λ²a²ħω. -/
theorem cubic_second_order_level_shift_sum (m : ℝ) :
    (-(m + 1)) * (m + 2) * (m + 3) / 24 - 9 * (m + 1) ^ 3 / 8 + 9 * m ^ 3 / 8 + m * (m - 1) * (m - 2) / 24 = (-(30 * m ^ 2 + 30 * m + 11)) / 8 := by
  ring

/-- The λ² coefficient of the free energy, in units of ħω, equals half of Δ/(λ²ω) times n + 1/2, plus the constant a²/2 from the cubic term. -/
theorem free_energy_coefficient_from_frequency_shift (n a b Phis : ℝ) (hn : 0 < n) (ha : 0 < a) (hb : 0 < b)
    (ePhis : Phis = 3 * b * (2 * n + 1) ^ 2 / 4 - a ^ 2 * (15 * (2 * n + 1) ^ 2 - 4) / 8) :
    Phis = 3 * (b - 5 * a ^ 2 / 2) * (2 * n + 1) * (n + 1 / 2) / 2 + a ^ 2 / 2 := by
  subst ePhis
  ring

end AnharmonicOscillatorCubicLevelShiftAnd
